import Mathlib

/-!
# Critical Drive of a Beam with Cubic Stiffness

A vibrating beam mode of modal mass m has displacement x and obeys m·ẍ + m·g·ẋ + m·ω₀²·x + α·x³ = F, where F is a driving force of amplitude F₀ and fixed angular frequency ω₀ + δ. For weak damping and weak nonlinearity, averaging over a cycle gives the premise for the stationary squared amplitude u: F₀²/(4m²ω₀²) = u·[(g/2)² + (δ − k·u)²]. The left side is called the scaled squared force.

Here g is the damping rate in the equation of motion, and k = 3α/(8mω₀) is the shift of the angular frequency per squared amplitude. Both are positive. The detuning is set to δ = √3·g/2. At the peak of a response curve δ = k·u, so the scaled squared force is (g/2)² times the peak squared amplitude.
-/

open Real

namespace CriticalDriveOfABeamWith

/-- At the detuning √3·g/2, the derivative of the scaled squared force with respect to the squared amplitude u is zero at u = g/(√3·k). -/
theorem deriv_scaled_sq_force_eq_zero_at_critical_point (g k : ℝ) (hg : 0 < g) (hk : 0 < k) :
    deriv (fun u ↦ u * ((g / 2) ^ 2 + (√3 * g / 2 - k * u) ^ 2)) (g / (√3 * k)) = 0 := by
  have hder : HasDerivAt (fun u ↦ u * ((g / 2) ^ 2 + (√3 * g / 2 - k * u) ^ 2)) _ (g / (√3 * k)) :=
    (hasDerivAt_id' _).fun_mul (((((hasDerivAt_id' _).const_mul k).const_sub (√3 * g / 2)).fun_pow 2).const_add ((g / 2) ^ 2))
  rw [hder.deriv]
  grind

/-- The scaled squared force that belongs to the squared amplitude g/(√3·k) at the detuning √3·g/2 equals (g/2)² times 4g/(3√3·k), which is the value for a response peak of squared amplitude 4g/(3√3·k). -/
theorem scaled_sq_force_at_critical_point_eq_peak_value (g k : ℝ) (hg : 0 < g) (hk : 0 < k) :
    g / (√3 * k) * ((g / 2) ^ 2 + (√3 * g / 2 - k * (g / (√3 * k))) ^ 2) = (g / 2) ^ 2 * 4 * g / (3 * √3 * k) := by
  field_simp
  rw [Real.sq_sqrt (by positivity)]
  ring

end CriticalDriveOfABeamWith
